import Mathlib

/-!
# Critical area of an isolated square via: dependence on the largest defect size

A via with a square opening of side a lies alone in a plane. Defects are opaque squares aligned with it, placed uniformly at random, and block the via only by covering the whole opening. The density of defects of side x is proportional to s(x), which equals x₀²/x³ between the peak side x₀ and the largest side X and vanishes beyond X, without rescaling after the cut. Assume x₀ ≤ a ≤ X. A defect of side x ≥ a blocks the via when its centre lies in a square of area (x − a)². Integrating this area against s gives the average critical area Ā, with

Ā/x₀² = ln(X/a) − 3/2 + 2a/X − a²/(2X²).

The theorems take this expression as given and concern its dependence on X; log is the natural logarithm.
-/

open Real

namespace CriticalAreaOfAnIsolatedSquare

/-- For positive via side a and largest defect side X, X times the derivative with respect to X, at fixed a, of the expression ln(X/a) − 3/2 + 2a/X − a²/(2X²) for Ā/x₀² equals (1 − a/X)². -/
theorem scaled_critical_area_deriv_wrt_largest_side (a X : ℝ) (ha : 0 < a) (hX : 0 < X) :
    X * deriv (fun X ↦ log (X / a) - 3 / 2 + 2 * a / X - a ^ 2 / (2 * X ^ 2)) X = (1 - a / X) ^ 2 := by
  have hder : HasDerivAt (fun X ↦ log (X / a) - 3 / 2 + 2 * a / X - a ^ 2 / (2 * X ^ 2)) _ X :=
    (((((hasDerivAt_id' _).div_const a).log (by positivity)).sub_const (3 / 2)).fun_add ((hasDerivAt_const _ (2 * a)).fun_div (hasDerivAt_id' _) (by positivity))).fun_sub ((hasDerivAt_const _ (a ^ 2)).fun_div (((hasDerivAt_id' _).fun_pow 2).const_mul 2) (by positivity))
  rw [hder.deriv]
  field_simp
  ring

/-- For positive a and X, the two inverse-power terms 2a/X − a²/(2X²) in the expression for Ā/x₀² combine into the product (a/(2X))·(4 − a/X). -/
theorem critical_area_inverse_power_terms_factor (a X : ℝ) (ha : 0 < a) (hX : 0 < X) :
    2 * a / X - a ^ 2 / (2 * X ^ 2) = a / (2 * X) * (4 - a / X) := by
  ring

end CriticalAreaOfAnIsolatedSquare
